import Mathlib

/-!
# Relaxation of the outermost layer gap at a CaTiO₃(001) surface

Along [001], CaTiO₃ is a stack of alternating CaO and TiO₂ layers, and a flat surface ends in one or the other. In a simple model, the gap between the two outermost layers contracts by a length u at a free surface. The relaxation energy per surface cell, measured from the uncontracted gap, is taken to be −f·u + k·u²/2. Here f is the force per surface cell that drives the contraction at u = 0, and k is the stiffness of the gap per surface cell. Both are assumed positive.
-/

open Real

namespace RelaxationOfTheOutermostLayerGap

/-- The derivative of the relaxation energy with respect to the contraction u is zero at u = f/k. -/
theorem relaxation_energy_deriv_eq_zero (f k : ℝ) (hf : 0 < f) (hk : 0 < k) :
    deriv (fun u ↦ (-f) * u + k * u ^ 2 / 2) (f / k) = 0 := by
  have hder : HasDerivAt (fun u ↦ (-f) * u + k * u ^ 2 / 2) _ (f / k) :=
    ((hasDerivAt_id' _).const_mul (-f)).fun_add ((((hasDerivAt_id' _).fun_pow 2).const_mul k).div_const 2)
  rw [hder.deriv]
  grind

/-- At the contraction u = f/k, the relaxation energy equals −f²/(2k). -/
theorem relaxation_energy_at_contraction_f_div_k (f k : ℝ) (hf : 0 < f) (hk : 0 < k) :
    (-f) * (f / k) + k * (f / k) ^ 2 / 2 = (-f ^ 2) / (2 * k) := by
  field_simp
  ring

end RelaxationOfTheOutermostLayerGap
